import Mathlib

/-!
# Blocking voltage of a GaN superjunction with charge imbalance

A vertical GaN superjunction has equally wide n and p pillars of length Z between equipotential electrodes. With ionised donor-minus-acceptor density ΔN, elementary charge q and permittivity ε, set b = q|ΔN|/ε. The period-averaged vertical field falls with slope b/2 from its peak, fixed at the limit f0. Let k = bZ/(2f0). For k ≤ 1 the pillars are fully depleted and the blocking voltage is V = f0·Z − bZ²/4. For k ≥ 1, carriers are assumed to cancel the field beyond the distance L* = 2f0/b, giving the voltage ceiling V* = f0²/b. A required voltage x ≤ V* needs the length L*[1 − √(1 − x/V*)]. ND is the donor density. Hydrogen-passivated Mg is neutral; all other Mg is ionised. The Mg density ND/(1 − p) balances the pillars at passivated fraction p; g is a later passivated fraction.
-/

open Real

namespace BlockingVoltageOfAGanSuperjunction

/-- In units of f0·Z, the voltage ceiling 1/(2k) minus the full-depletion expression 1 − k/2 equals (k − 1)²/(2k). -/
theorem normalised_ceiling_minus_depleted_voltage (k : ℝ) (hk : 0 < k) :
    1 / (2 * k) - (1 - k / 2) = (k - 1) ^ 2 / (2 * k) := by
  field_simp
  ring

/-- The full-depletion voltage f0·Z − bZ²/4 equals V*[1 − (1 − Z/L*)²], with V* = f0²/b and L* = 2f0/b. -/
theorem depleted_voltage_in_terms_of_ceiling_and_depletion_length (f0 Z b : ℝ) (hf0 : 0 < f0) (hZ : 0 < Z) (hb : 0 < b) :
    f0 * Z - b * Z ^ 2 / 4 = f0 ^ 2 / b * (1 - (1 - Z * b / (2 * f0)) ^ 2) := by
  field_simp
  ring

/-- Where the full-depletion voltage V is nonzero, its relative sensitivity to the length, Z·(∂V/∂Z)/V at fixed f0 and b, equals (1 − k)/(1 − k/2). -/
theorem relative_sensitivity_of_depleted_voltage_to_length (f0 Z b : ℝ) (hf0 : 0 < f0) (hZ : 0 < Z) (hb : 0 < b) (hne : f0 * Z - b * Z ^ 2 / 4 ≠ 0)
    (hne1 : 1 - b * Z / (4 * f0) ≠ 0) :
    Z * deriv (fun Z ↦ f0 * Z - b * Z ^ 2 / 4) Z / (f0 * Z - b * Z ^ 2 / 4) = (1 - b * Z / (2 * f0)) / (1 - b * Z / (4 * f0)) := by
  have hder : HasDerivAt (fun Z ↦ f0 * Z - b * Z ^ 2 / 4) _ Z :=
    ((hasDerivAt_id' _).const_mul f0).fun_sub ((((hasDerivAt_id' _).fun_pow 2).const_mul b).div_const 4)
  rw [hder.deriv]
  field_simp
  ring

/-- Where the full-depletion voltage V is nonzero, its relative sensitivity to the peak field, f0·(∂V/∂f0)/V at fixed Z and b, equals 1/(1 − k/2). -/
theorem relative_sensitivity_of_depleted_voltage_to_peak_field (f0 Z b : ℝ) (hf0 : 0 < f0) (hZ : 0 < Z) (hb : 0 < b) (hne : f0 * Z - b * Z ^ 2 / 4 ≠ 0)
    (hne1 : 1 - b * Z / (4 * f0) ≠ 0) :
    f0 * deriv (fun f0 ↦ f0 * Z - b * Z ^ 2 / 4) f0 / (f0 * Z - b * Z ^ 2 / 4) = 1 / (1 - b * Z / (4 * f0)) := by
  have hder : HasDerivAt (fun f0 ↦ f0 * Z - b * Z ^ 2 / 4) _ f0 :=
    ((hasDerivAt_id' _).mul_const Z).sub_const (b * Z ^ 2 / 4)
  rw [hder.deriv]
  field_simp

/-- Where the full-depletion voltage V is nonzero, its relative sensitivity to the imbalance, b·(∂V/∂b)/V at fixed f0 and Z, equals −(k/2)/(1 − k/2). -/
theorem relative_sensitivity_of_depleted_voltage_to_imbalance (f0 Z b : ℝ) (hf0 : 0 < f0) (hZ : 0 < Z) (hb : 0 < b) (hne : f0 * Z - b * Z ^ 2 / 4 ≠ 0)
    (hne1 : 1 - b * Z / (4 * f0) ≠ 0) :
    b * deriv (fun b ↦ f0 * Z - b * Z ^ 2 / 4) b / (f0 * Z - b * Z ^ 2 / 4) = (-(b * Z / (4 * f0))) / (1 - b * Z / (4 * f0)) := by
  have hder : HasDerivAt (fun b ↦ f0 * Z - b * Z ^ 2 / 4) _ b :=
    (((hasDerivAt_id' _).mul_const (Z ^ 2)).div_const 4).const_sub (f0 * Z)
  rw [hder.deriv]
  field_simp

/-- The term L*·(x/V*)²/8, quadratic in the required voltage x, equals b·x²/(4·f0³). -/
theorem quadratic_term_of_required_length_simplified (x f0 b : ℝ) (hx : 0 < x) (hf0 : 0 < f0) (hb : 0 < b) :
    2 * f0 / b * (x * b / f0 ^ 2) ^ 2 / 8 = b * x ^ 2 / (4 * f0 ^ 3) := by
  field_simp
  ring

/-- With Mg density ND/(1 − p) and passivated fraction g, the donor density minus the ionised acceptor density equals ND·(g − p)/(1 − p). -/
theorem doping_difference_with_raised_mg_density (ND g p : ℝ) (hND : 0 < ND) (hg : 0 < g) (hp : 0 < p) (hne : 1 - p ≠ 0) :
    ND - (1 - g) * ND / (1 - p) = ND * (g - p) / (1 - p) := by
  field_simp
  ring

end BlockingVoltageOfAGanSuperjunction
